import Mathlib

/-!
# Fluorocarbon film balance in cyclic SiO₂ etching

Each cycle of an SiO₂ etching process deposits a fluorocarbon film of fixed thickness, the dose, and then removes film in an activation step. The film is laterally uniform, and d is its thickness at the start of activation, fresh deposit included. Activation can remove at most the thickness ss + cs·exp(−d/Ls), the removal capacity. Here ss is the part independent of film thickness, cs is the prefactor of the oxide-assisted part, and Ls is the length over which this assistance fades. The symbol q is the dose minus ss, so the dose is q + ss. The removal capacity equals the dose at the film thickness Ls·log(cs/q), called the balance thickness. If it exceeds the dose, it is a steady state in which activation leaves a residue.
-/

open Real

namespace FluorocarbonFilmBalanceInCyclicSio

/-- The film thickness minus the removal capacity has the derivative 1 + (cs/Ls)·exp(−d/Ls) with respect to the film thickness d. -/
theorem deriv_thickness_minus_removal_capacity (d cs Ls ss : ℝ) (hd : 0 < d) (hcs : 0 < cs) (hLs : 0 < Ls) (hss : 0 < ss) :
    deriv (fun d ↦ d - ss - cs * exp ((-d) / Ls)) d = 1 + cs / Ls * exp ((-d) / Ls) := by
  have hder : HasDerivAt (fun d ↦ d - ss - cs * exp ((-d) / Ls)) _ d :=
    ((hasDerivAt_id' _).sub_const ss).fun_sub (((hasDerivAt_id' _).fun_neg.div_const Ls).exp.const_mul cs)
  rw [hder.deriv]
  ring

/-- The balance thickness minus the dose has the derivative −Ls/q − 1 with respect to q, the dose in excess of ss. -/
theorem deriv_balance_thickness_minus_dose (q cs Ls ss : ℝ) (hq : 0 < q) (hcs : 0 < cs) (hLs : 0 < Ls) (hss : 0 < ss) :
    deriv (fun q ↦ Ls * log (cs / q) - q - ss) q = (-Ls) / q - 1 := by
  have hder : HasDerivAt (fun q ↦ Ls * log (cs / q) - q - ss) _ q :=
    (((((hasDerivAt_const _ cs).fun_div (hasDerivAt_id' _) (by positivity)).log (by positivity)).const_mul Ls).fun_sub (hasDerivAt_id' _)).sub_const ss
  rw [hder.deriv]
  field_simp
  ring

end FluorocarbonFilmBalanceInCyclicSio
